import Mathlib

/-!
# Hybridised bands of a Kondo lattice in mean field

In a Kondo lattice, one f electron per site is coupled by exchange to a conduction band. In mean field the coupling is represented by an effective f level e0 and a real hybridisation v > 0, equal for all wavevectors and both spins. The conduction energies fill the interval from −w to w, so w > 0 is half the conduction bandwidth. Without a magnetic field, a conduction state of energy x mixes with the f level through the matrix with diagonal entries x and e0 and off-diagonal entries v. Its eigenvalues form the upper and lower bands E₊(x) and E₋(x), given by E±(x) = (x + e0 ± R(x))/2, where R(x) = √((x − e0)² + 4v²) is their splitting at x. The symbol Rx stands for R(x). Like x, the symbol y denotes a conduction energy.
-/

open Real

namespace HybridisedBandsOfAKondoLattice

/-- At fixed f level and hybridisation, the derivative of the lower band energy E₋ with respect to the conduction energy x is (1 − (x − e0)/Rx)/2. -/
theorem lower_band_deriv_conduction_energy (x e0 v Rx : ℝ) (hv : 0 < v) (hne : Rx ≠ 0) (eRx : Rx = √((x - e0) ^ 2 + 4 * v ^ 2)) :
    deriv (fun x ↦ (x + e0 - √((x - e0) ^ 2 + 4 * v ^ 2)) / 2) x = (1 - (x - e0) / Rx) / 2 := by
  subst eRx
  have hder : HasDerivAt (fun x ↦ (x + e0 - √((x - e0) ^ 2 + 4 * v ^ 2)) / 2) _ x :=
    (((hasDerivAt_id' _).add_const e0).fun_sub (((((hasDerivAt_id' _).sub_const e0).fun_pow 2).add_const (4 * v ^ 2)).sqrt (by positivity))).div_const 2
  rw [hder.deriv]
  ring

/-- At fixed f level and hybridisation, the derivative of the upper band energy E₊ with respect to the conduction energy x is (1 + (x − e0)/Rx)/2. -/
theorem upper_band_deriv_conduction_energy (x e0 v Rx : ℝ) (hv : 0 < v) (hne : Rx ≠ 0) (eRx : Rx = √((x - e0) ^ 2 + 4 * v ^ 2)) :
    deriv (fun x ↦ (x + e0 + √((x - e0) ^ 2 + 4 * v ^ 2)) / 2) x = (1 + (x - e0) / Rx) / 2 := by
  subst eRx
  have hder : HasDerivAt (fun x ↦ (x + e0 + √((x - e0) ^ 2 + 4 * v ^ 2)) / 2) _ x :=
    (((hasDerivAt_id' _).add_const e0).fun_add (((((hasDerivAt_id' _).sub_const e0).fun_pow 2).add_const (4 * v ^ 2)).sqrt (by positivity))).div_const 2
  rw [hder.deriv]
  ring

/-- The indirect gap E₊(−w) − E₋(w) equals (R(w) + R(−w))/2 − w, the mean of the splittings at the two conduction band edges minus half the bandwidth. -/
theorem indirect_gap_eq_mean_edge_splitting_sub_half_bandwidth (e0 v w : ℝ) (hv : 0 < v) (hw : 0 < w) :
    ((-w) + e0 + √(((-w) - e0) ^ 2 + 4 * v ^ 2)) / 2 - (w + e0 - √((w - e0) ^ 2 + 4 * v ^ 2)) / 2 = (√((w - e0) ^ 2 + 4 * v ^ 2) + √((w + e0) ^ 2 + 4 * v ^ 2)) / 2 - w := by
  ring

/-- At fixed conduction energy and hybridisation, the derivative of the lower band energy E₋ with respect to the f level e0 is (1 + (x − e0)/Rx)/2. -/
theorem lower_band_deriv_f_level (x e0 v Rx : ℝ) (hv : 0 < v) (hne : Rx ≠ 0) (eRx : Rx = √((x - e0) ^ 2 + 4 * v ^ 2)) :
    deriv (fun e0 ↦ (x + e0 - √((x - e0) ^ 2 + 4 * v ^ 2)) / 2) e0 = (1 + (x - e0) / Rx) / 2 := by
  subst eRx
  have hder : HasDerivAt (fun e0 ↦ (x + e0 - √((x - e0) ^ 2 + 4 * v ^ 2)) / 2) _ e0 :=
    (((hasDerivAt_id' _).const_add x).fun_sub (((((hasDerivAt_id' _).const_sub x).fun_pow 2).add_const (4 * v ^ 2)).sqrt (by positivity))).div_const 2
  rw [hder.deriv]
  ring

/-- With the f level at zero, the two bands obey E₋(−y) = −E₊(y) for every positive conduction energy y. -/
theorem lower_band_mirrors_upper_band_at_zero_f_level (v y : ℝ) (hv : 0 < v) (hy : 0 < y) :
    ((-y) + 0 - √(((-y) - 0) ^ 2 + 4 * v ^ 2)) / 2 = -((y + 0 + √((y - 0) ^ 2 + 4 * v ^ 2)) / 2) := by
  ring

end HybridisedBandsOfAKondoLattice
